import Mathlib

/-!
# Source charge and transconductance of a MOSFET with velocity saturation

An n-channel MOSFET is in saturation. Its electrons have constant mobility μ up to the velocity v_sat, which they reach at the drain end of the channel. The inversion charge is linear in the surface potential, with slope factor n, and follows Boltzmann statistics.

The inversion coefficient x is the drain current divided by 2nμC_ox U_T² W/L, and l = 2μU_T/(v_sat L) is the velocity-saturation parameter. Here C_ox is the oxide capacitance per area, U_T the thermal voltage, W the channel width and L the channel length.

S = 2q_s + 1, where q_s is the magnitude of the inversion charge per area at the source end, divided by 2nC_ox U_T. D is the denominator of the normalised source transconductance (S − 1)/D.
-/

open Real

namespace SourceChargeAndTransconductanceOfA

/-- The square of the source charge term S, minus 1, equals the inversion coefficient x times 2(2 + l) + l²x. -/
theorem source_charge_term_sq_sub_one (x l S : ℝ) (hx : 0 < x) (hl : 0 < l) (eS : S = √((l * x + 1) ^ 2 + 4 * x)) :
    S ^ 2 - 1 = x * (2 * (2 + l) + l ^ 2 * x) := by
  subst eS
  rw [Real.sq_sqrt (by positivity)]
  ring

/-- The square of the transconductance denominator D equals l² times the square of the source charge term S, plus 4(1 + l). -/
theorem transconductance_denominator_sq_eq (x l D S : ℝ) (hx : 0 < x) (hl : 0 < l) (eD : D = 2 + l * (l * x + 1))
    (eS : S = √((l * x + 1) ^ 2 + 4 * x)) :
    D ^ 2 = l ^ 2 * S ^ 2 + 4 * (1 + l) := by
  subst eS eD
  rw [Real.sq_sqrt (by positivity)]
  ring

end SourceChargeAndTransconductanceOfA
